import Mathlib

/-!
# Film stress from the two curvatures of an isotropic plate

A thin film is bonded to a free, isotropic, linearly elastic plate under small deformation. The plate has Young's modulus Ea, Poisson's ratio n (assumed positive) and thickness H; the film has thickness d. The principal curvatures are cx and cy, positive when the film side is concave. The principal thickness-averaged film stresses are fx and fy, positive in tension. Moment balance gives the two-curvature formula, taken here as a hypothesis: fx = P(cx + n·cy) and fy = P(cy + n·cx), with P = Ea·H²/[6d(1 − n²)].

For an isotropic elastic film of finite thickness, t = d/H, and m is the film-to-plate ratio of the modulus E/(1 − ν) for mean stress, or E/(1 + ν) for the half difference (E, ν: each layer's Young's modulus and Poisson's ratio). The thin-film formula's stress divided by the flat-state mismatch stress is then (1 + t)/Del.
-/

open Real

namespace FilmStressFromTheTwoCurvatures

/-- By the two-curvature formula, the sum of the principal film stresses equals the sum of the principal curvatures times the plate's biaxial modulus Ea/(1 − n) times H²/(6d). -/
theorem film_stress_sum_from_curvature_sum (cx cy Ea H d n P fx fy : ℝ) (hEa : 0 < Ea) (hH : 0 < H) (hd : 0 < d) (hn : 0 < n)
    (hne : 6 * d * (1 - n ^ 2) ≠ 0) (hne1 : 6 * d * (1 - n) ≠ 0)
    (eP : P = Ea * H ^ 2 / (6 * d * (1 - n ^ 2))) (efx : fx = P * (cx + n * cy))
    (efy : fy = P * (cy + n * cx)) :
    fx + fy = Ea * H ^ 2 * (cx + cy) / (6 * d * (1 - n)) := by
  subst efy efx eP
  grind

/-- By the two-curvature formula, the difference fx − fy of the principal film stresses equals the curvature difference cx − cy times the modulus Ea/(1 + n) times H²/(6d). -/
theorem film_stress_difference_from_curvature_difference (cx cy Ea H d n P fx fy : ℝ) (hEa : 0 < Ea) (hH : 0 < H) (hd : 0 < d) (hn : 0 < n)
    (hne : 6 * d * (1 - n ^ 2) ≠ 0) (eP : P = Ea * H ^ 2 / (6 * d * (1 - n ^ 2)))
    (efx : fx = P * (cx + n * cy)) (efy : fy = P * (cy + n * cx)) :
    fx - fy = Ea * H ^ 2 * (cx - cy) / (6 * d * (1 + n)) := by
  subst efy efx eP
  grind

/-- Stoney's formula applied to the single curvature cx gives the apparent stress Ea·H²·cx/[6d(1 − n)]. This equals the stress fx of the two-curvature formula plus the error n(fx − fy)/(1 − n). -/
theorem stoney_apparent_stress_for_anisotropic_film_stress (cx cy Ea H d n P fx fy : ℝ) (hEa : 0 < Ea) (hH : 0 < H) (hd : 0 < d) (hn : 0 < n)
    (hne : 6 * d * (1 - n ^ 2) ≠ 0) (hne1 : 6 * d * (1 - n) ≠ 0) (hne2 : 1 - n ≠ 0)
    (eP : P = Ea * H ^ 2 / (6 * d * (1 - n ^ 2))) (efx : fx = P * (cx + n * cy))
    (efy : fy = P * (cy + n * cx)) :
    Ea * H ^ 2 * cx / (6 * d * (1 - n)) = fx + n * (fx - fy) / (1 - n) := by
  subst efy efx eP
  grind

/-- The denominator (1 + mt)(1 + mt³) + 3mt(1 + t)² of the finite-thickness factor expands to the polynomial Del = 1 + 4mt + 6mt² + 4mt³ + m²t⁴. -/
theorem finite_thickness_denominator_expansion (m t Del : ℝ) (hm : 0 < m) (ht : 0 < t)
    (eDel : Del = 1 + 4 * m * t + 6 * m * t ^ 2 + 4 * m * t ^ 3 + m ^ 2 * t ^ 4) :
    (1 + m * t) * (1 + m * t ^ 3) + 3 * m * t * (1 + t) ^ 2 = Del := by
  subst eDel
  ring

end FilmStressFromTheTwoCurvatures
